import Mathlib

/-!
# Series resistance and leakage in parallel-mode C–V measurements

A rectifying contact on a semiconductor is modelled as a depletion capacitance C in parallel with a leakage conductance G, both in series with a resistance r. A bridge working at angular frequency ω in parallel mode reports the capacitance Cm, the imaginary part of the terminal admittance divided by ω. For this circuit Cm = C/[(1 + rG)² + (ωrC)²], which is taken as a premise. In the theorems, u = 1/C², b = ω²r² and k = 1 + rG, so that b/u = (ωrC)² and 1/Cm² = u(k² + b/u)². Without leakage, G = 0 and k = 1. The derivatives are taken with respect to u, with b and k held constant.
-/

open Real

namespace SeriesResistanceAndLeakageInParallel

/-- Without leakage, the expression for 1/Cm² exceeds 1/C² by ω²r²(2 + (ωrC)²). -/
theorem inv_sq_capacitance_offset_without_leakage (u b : ℝ) (hu : 0 < u) (hb : 0 < b) :
    u * (1 + b / u) ^ 2 - u = b * (2 + b / u) := by
  field_simp
  ring

/-- Without leakage, the derivative of the expression for 1/Cm² with respect to 1/C² is 1 − (ωrC)⁴. -/
theorem deriv_inv_sq_capacitance_without_leakage (u b : ℝ) (hu : 0 < u) (hb : 0 < b) :
    deriv (fun u ↦ u * (1 + b / u) ^ 2) u = 1 - (b / u) ^ 2 := by
  have hder : HasDerivAt (fun u ↦ u * (1 + b / u) ^ 2) _ u :=
    (hasDerivAt_id' _).fun_mul ((((hasDerivAt_const _ b).fun_div (hasDerivAt_id' _) (by positivity)).const_add 1).fun_pow 2)
  rw [hder.deriv]
  grind

/-- With leakage, the derivative of the expression for 1/Cm² with respect to 1/C² is (1 + rG)⁴ − (ωrC)⁴. -/
theorem deriv_inv_sq_capacitance_with_leakage (u b k : ℝ) (hu : 0 < u) (hb : 0 < b) (hk : 0 < k) :
    deriv (fun u ↦ u * (k ^ 2 + b / u) ^ 2) u = k ^ 4 - (b / u) ^ 2 := by
  have hder : HasDerivAt (fun u ↦ u * (k ^ 2 + b / u) ^ 2) _ u :=
    (hasDerivAt_id' _).fun_mul ((((hasDerivAt_const _ b).fun_div (hasDerivAt_id' _) (by positivity)).const_add (k ^ 2)).fun_pow 2)
  rw [hder.deriv]
  grind

end SeriesResistanceAndLeakageInParallel
